import Mathlib

/-!
# Capillary bending of two resist lines by a liquid meniscus

Two long resist lines of height Hs and width Ws are clamped to a rigid base, a gap ds apart. Liquid in the gap pulls them together with a uniform pressure difference Ps. Each bends as a thin plate with small slopes and stiffness Ds = Es·Ws³/12, where Es = E/(1−ν²), with Young's modulus E and Poisson's ratio ν. The deflection at height x is taken as w(x) = Ps·x²(6Hs² − 4Hs·x + x²)/(24Ds), with tip deflection δ = w(Hs).

The liquid has surface tension gs, and cs = cos θ for the receding contact angle θ < 90°. With the fraction us of the gap closed at the top, and wall tilt neglected, the Laplace pressure is 2·gs·cs/(ds − us·ds). The critical surface tension is γc = Es·Ws³·ds²/(24Hs⁴·cs), and the load number is Λ = gs/γc. The factor sc scales all lengths.
-/

open Real

namespace CapillaryBendingOfTwoResistLines

/-- The deflection w vanishes at the clamped foot of the line, x = 0. -/
theorem deflection_zero_at_foot (Hs Ds Ps : ℝ) (hHs : 0 < Hs) (hDs : 0 < Ds) (hPs : 0 < Ps) :
    Ps * 0 ^ 2 * (6 * Hs ^ 2 - 4 * Hs * 0 + 0 ^ 2) / (24 * Ds) = 0 := by
  ring

/-- The slope dw/dx of the deflection vanishes at the clamped foot, x = 0. -/
theorem slope_zero_at_foot (Hs Ds Ps : ℝ) (hHs : 0 < Hs) (hDs : 0 < Ds) (hPs : 0 < Ps) :
    deriv (fun x ↦ Ps * x ^ 2 * (6 * Hs ^ 2 - 4 * Hs * x + x ^ 2) / (24 * Ds)) 0 = 0 := by
  have hder : HasDerivAt (fun x ↦ Ps * x ^ 2 * (6 * Hs ^ 2 - 4 * Hs * x + x ^ 2) / (24 * Ds)) _ 0 :=
    ((((hasDerivAt_id' _).fun_pow 2).const_mul Ps).fun_mul ((((hasDerivAt_id' _).const_mul (4 * Hs)).const_sub (6 * Hs ^ 2)).fun_add ((hasDerivAt_id' _).fun_pow 2))).div_const (24 * Ds)
  rw [hder.deriv]
  ring

/-- With the stiffness Es·Ws³/12, the deflection at the top of the line is δ = 3Ps·Hs⁴/(2Es·Ws³). -/
theorem tip_deflection_under_uniform_pressure (Hs Ps Es Ws : ℝ) (hHs : 0 < Hs) (hPs : 0 < Ps) (hEs : 0 < Es) (hWs : 0 < Ws) :
    Ps * Hs ^ 2 * (6 * Hs ^ 2 - 4 * Hs * Hs + Hs ^ 2) / (24 * (Es * Ws ^ 3 / 12)) = 3 * Ps * Hs ^ 4 / (2 * Es * Ws ^ 3) := by
  ring

/-- Let δ be the tip deflection caused by the Laplace pressure of the narrowed, nonzero gap ds − us·ds. Then (2δ/ds)(1 − us) = Λ/4. -/
theorem closure_times_open_fraction_eq_quarter_load_number (Hs Es Ws ds gs cs us : ℝ) (hHs : 0 < Hs) (hEs : 0 < Es) (hWs : 0 < Ws) (hds : 0 < ds)
    (hgs : 0 < gs) (hcs : 0 < cs) (hus : 0 < us) (hne : ds - us * ds ≠ 0) :
    2 / ds * (3 * Hs ^ 4 / (2 * Es * Ws ^ 3)) * (2 * gs * cs / (ds - us * ds)) * (1 - us) = gs / (Es * Ws ^ 3 * ds ^ 2 / (24 * Hs ^ 4 * cs)) / 4 := by
  grind

/-- Scaling width, gap and height by sc multiplies Ws³·ds²/Hs⁴, the geometric factor of the critical surface tension, by sc. -/
theorem critical_tension_geometric_factor_scales_linearly (Hs Ws ds sc : ℝ) (hHs : 0 < Hs) (hWs : 0 < Ws) (hds : 0 < ds) (hsc : 0 < sc) :
    (sc * Ws) ^ 3 * (sc * ds) ^ 2 / (sc * Hs) ^ 4 = sc * Ws ^ 3 * ds ^ 2 / Hs ^ 4 := by
  field_simp

end CapillaryBendingOfTwoResistLines
